import Mathlib

/-!
# Overlap of random hemispheres on a plane: two algebraic identities

Hemispheres of equal radius r stand on a plane, centred independently and uniformly with N centres per unit area. The deposit is their union, and its mean thickness is its volume per unit substrate area. The reduced radius is x = r/ℓ, where ℓ = 1/√(πN). In units of ℓ, the mean thickness lies below 2x³/3, the value for separate hemispheres, and above 2x³/3 − 4x⁵/15, where 4x⁵/15 is the volume shared by pairs per unit area.

Two hemispheres whose centres are a distance s < 2r apart share half a lens. Its volume equals that of one spherical cap of height k = r − s/2, namely πk²(3r − k)/3. The bounds and the cap formula are taken as given, and the theorems simplify expressions built from them.
-/

open Real

namespace OverlapOfRandomHemispheresOnA

/-- For reduced radius x > 0, the pair-overlap term 4x⁵/15 divided by the thickness 2x³/3 for separate hemispheres equals 2x²/5. -/
theorem pair_overlap_term_relative_to_separate_thickness (x : ℝ) (hx : 0 < x) :
    4 * x ^ 5 / 15 / (2 * x ^ 3 / 3) = 2 * x ^ 2 / 5 := by
  field_simp
  ring

/-- For positive radius r and centre distance s, the cap-volume expression πk²(3r − k)/3 with k = r − s/2 equals π(2r − s)²(4r + s)/24. -/
theorem cap_volume_in_terms_of_centre_distance (s r : ℝ) (hs : 0 < s) (hr : 0 < r) :
    π * (r - s / 2) ^ 2 * (3 * r - (r - s / 2)) / 3 = π * (2 * r - s) ^ 2 * (4 * r + s) / 24 := by
  ring

end OverlapOfRandomHemispheresOnA
